import Mathlib

/-!
# Turning point of the base-emitter voltage in a self-heating transistor

A bipolar transistor heats itself at fixed collector-emitter voltage vce. Its base-emitter voltage at collector current ic is modelled as vt·log(ic/is0) + rt·ic − ph·rth·vce·ic. Here vt = kq·tt is the thermal voltage at ambient temperature tt, kq the Boltzmann constant over the elementary charge, is0 the saturation current, rt the emitter and base resistance referred to ic, rth the thermal resistance, and ph the voltage drop per kelvin of heating at fixed current. At the turning point the slope against ic is zero; vp is the voltage there, g = ph·rth·vce − rt, and dd a constant offset in the measured slope. A least-squares line bb·vce − rr is fitted to nn values of vt/(turning-point current) with independent errors of equal variance; vm is the mean of vce and ss the sum of its squared deviations.
-/

open Real

namespace TurningPointOfTheBaseEmitter

/-- At the collector current vt/(ph·rth·vce − rt), the derivative of the base-emitter voltage with respect to collector current is zero. -/
theorem slope_zero_at_turning_point_current (vt is0 rt ph rth vce : ℝ) (hvt : 0 < vt) (his0 : 0 < is0) (hrt : 0 < rt) (hph : 0 < ph)
    (hrth : 0 < rth) (hvce : 0 < vce) (hne : ph * rth * vce - rt ≠ 0) :
    deriv (fun ic ↦ vt * log (ic / is0) + rt * ic - ph * rth * vce * ic) (vt / (ph * rth * vce - rt)) = 0 := by
  have hder : HasDerivAt (fun ic ↦ vt * log (ic / is0) + rt * ic - ph * rth * vce * ic) _ (vt / (ph * rth * vce - rt)) :=
    (((((hasDerivAt_id' _).div_const is0).log (by positivity)).const_mul vt).fun_add ((hasDerivAt_id' _).const_mul rt)).fun_sub ((hasDerivAt_id' _).const_mul (ph * rth * vce))
  rw [hder.deriv]
  field_simp
  ring

/-- With a positive offset dd added to the slope of the base-emitter voltage, the sum is zero at the collector current vt/(ph·rth·vce − rt − dd). -/
theorem offset_slope_zero_at_shifted_current (vt is0 rt ph rth vce dd : ℝ) (hvt : 0 < vt) (his0 : 0 < is0) (hrt : 0 < rt)
    (hph : 0 < ph) (hrth : 0 < rth) (hvce : 0 < vce) (hdd : 0 < dd)
    (hne : ph * rth * vce - rt - dd ≠ 0) :
    deriv (fun ic ↦ vt * log (ic / is0) + rt * ic - ph * rth * vce * ic) (vt / (ph * rth * vce - rt - dd)) + dd = 0 := by
  have hder : HasDerivAt (fun ic ↦ vt * log (ic / is0) + rt * ic - ph * rth * vce * ic) _ (vt / (ph * rth * vce - rt - dd)) :=
    (((((hasDerivAt_id' _).div_const is0).log (by positivity)).const_mul vt).fun_add ((hasDerivAt_id' _).const_mul rt)).fun_sub ((hasDerivAt_id' _).const_mul (ph * rth * vce))
  rw [hder.deriv]
  field_simp
  ring

/-- At the turning-point current vt/g, with vce written as (rt + g)/(ph·rth), the base-emitter voltage equals vt·(log(vt/(g·is0)) − 1). -/
theorem base_emitter_voltage_at_turning_point (vt is0 rt ph rth g : ℝ) (hvt : 0 < vt) (his0 : 0 < is0) (hrt : 0 < rt) (hph : 0 < ph)
    (hrth : 0 < rth) (hg : 0 < g) :
    vt * log (vt / g / is0) + rt * (vt / g) - ph * rth * ((rt + g) / (ph * rth)) * (vt / g) = vt * (log (vt / (g * is0)) - 1) := by
  field_simp
  ring

/-- The derivative of the logarithm of the turning-point current vt/(g − dd) with respect to the slope offset dd is 1/(g − dd). -/
theorem log_turning_point_current_deriv_offset (vt g dd : ℝ) (hvt : 0 < vt) (hg : 0 < g) (hdd : 0 < dd) (hne : g - dd ≠ 0) :
    deriv (fun dd ↦ log (vt / (g - dd))) dd = 1 / (g - dd) := by
  have hder : HasDerivAt (fun dd ↦ log (vt / (g - dd))) _ dd :=
    ((hasDerivAt_const _ vt).fun_div ((hasDerivAt_id' _).const_sub g) hne).log (by positivity)
  rw [hder.deriv]
  field_simp
  ring

/-- For a fixed turning-point current ic and voltage vp, the logarithm of the inferred saturation current is log ic − 1 − vp/(kq·tt). Its derivative with respect to the ambient temperature tt is vp/(kq·tt) divided by tt. -/
theorem log_saturation_current_deriv_temperature (ic vp kq tt : ℝ) (hic : 0 < ic) (hvp : 0 < vp) (hkq : 0 < kq) (htt : 0 < tt) :
    deriv (fun tt ↦ log ic - 1 - vp / (kq * tt)) tt = vp / (kq * tt) / tt := by
  have hder : HasDerivAt (fun tt ↦ log ic - 1 - vp / (kq * tt)) _ tt :=
    ((hasDerivAt_const _ vp).fun_div ((hasDerivAt_id' _).const_mul kq) (by positivity)).const_sub (log ic - 1)
  rw [hder.deriv]
  field_simp
  ring

/-- First-order propagation of the correlated errors of rr and bb gives the voltage rr/bb, where the fitted line reaches zero, the variance (1/nn + (vm − rr/bb)²/ss)/bb². The unit is the error variance of a single measured value of vt/(turning-point current). -/
theorem voltage_limit_variance_from_line_fit (bb rr vm ss nn : ℝ) (hbb : 0 < bb) (hrr : 0 < rr) (hvm : 0 < vm) (hss : 0 < ss)
    (hnn : 0 < nn) :
    (deriv (fun rr ↦ rr / bb) rr) ^ 2 * (1 / nn + vm ^ 2 / ss) + (deriv (fun bb ↦ rr / bb) bb) ^ 2 / ss + 2 * deriv (fun rr ↦ rr / bb) rr * deriv (fun bb ↦ rr / bb) bb * vm / ss = (1 / nn + (vm - rr / bb) ^ 2 / ss) / bb ^ 2 := by
  have hder1 : HasDerivAt (fun rr ↦ rr / bb) _ rr :=
    (hasDerivAt_id' _).div_const bb
  have hder2 : HasDerivAt (fun bb ↦ rr / bb) _ bb :=
    (hasDerivAt_const _ rr).fun_div (hasDerivAt_id' _) (by positivity)
  rw [hder1.deriv, hder2.deriv]
  ring

end TurningPointOfTheBaseEmitter
